import Mathlib

/-!
# Thermal mixing of nuclear spin species and slow remagnetisation

Two nuclear spin species a and b, isolated from a rigid lattice of volume V, form two Zeeman reservoirs and one dipolar reservoir at high spin temperature. In the first theorem, ba, bb, bd are their initial inverse temperatures. The weights are wa = C_a·Bms², wb = C_b·Bms², wd = (C_a + C_b)·Ls², with Curie constants C_a, C_b, mixing field Bms and local dipolar field Ls. A reservoir of weight w and inverse temperature β has energy −Vwβ and contributes −k_B·Vwβ²/2 to the entropy. Contact is assumed to establish a common inverse temperature; energy conservation makes it the weighted mean bmean.

The field Bs is then raised slowly, the spins keeping a single inverse temperature bpath. In the second theorem, ba means the common inverse temperature after mixing, at Bs = Bms.
-/

open Real

namespace ThermalMixingOfNuclearSpinSpecies

/-- For three reservoirs with positive weights w and weighted mean inverse temperature bmean, the sum of w·(β² − bmean²), which is the entropy change on mixing divided by k_B·V/2, equals the sum of w·(β − bmean)². -/
theorem mixing_entropy_sum_eq_weighted_squared_deviations (wa wb wd ba bb bd bmean : ℝ) (hwa : 0 < wa) (hwb : 0 < wb) (hwd : 0 < wd)
    (ebmean : bmean = (wa * ba + wb * bb + wd * bd) / (wa + wb + wd)) :
    wa * (ba ^ 2 - bmean ^ 2) + wb * (bb ^ 2 - bmean ^ 2) + wd * (bd ^ 2 - bmean ^ 2) = wa * (ba - bmean) ^ 2 + wb * (bb - bmean) ^ 2 + wd * (bd - bmean) ^ 2 := by
  subst ebmean
  field_simp
  ring

/-- For positive fields Bs, Bms and Ls, the inverse temperature bpath = ba·√((Bms² + Ls²)/(Bs² + Ls²)) has the derivative −Bs·bpath/(Bs² + Ls²) with respect to the applied field Bs. -/
theorem remagnetisation_inverse_temperature_field_derivative (Bs Ls Bms ba bpath : ℝ) (hBs : 0 < Bs) (hLs : 0 < Ls) (hBms : 0 < Bms)
    (ebpath : bpath = ba * √((Bms ^ 2 + Ls ^ 2) / (Bs ^ 2 + Ls ^ 2))) :
    deriv (fun Bs ↦ ba * √((Bms ^ 2 + Ls ^ 2) / (Bs ^ 2 + Ls ^ 2))) Bs = (-Bs) * bpath / (Bs ^ 2 + Ls ^ 2) := by
  subst ebpath
  have hder : HasDerivAt (fun Bs ↦ ba * √((Bms ^ 2 + Ls ^ 2) / (Bs ^ 2 + Ls ^ 2))) _ Bs :=
    (((hasDerivAt_const _ (Bms ^ 2 + Ls ^ 2)).fun_div (((hasDerivAt_id' _).fun_pow 2).add_const (Ls ^ 2)) (by positivity)).sqrt (by positivity)).const_mul ba
  rw [hder.deriv]
  grind

end ThermalMixingOfNuclearSpinSpecies
